import Mathlib

/-!
# Stretch ladder operator of a rotated C–H bond in the Cartesian harmonic model

A hydrogen of mass μ moves about a fixed carbon, with equilibrium bond length r, stretch frequency ω and transverse frequency ω_b. Ionisation turns the bond by an angle θ (written t or th) without changing its length. X and Y are the hydrogen's coordinates along and across the initial bond, measured from the carbon, and ell = √(ħ/μω).

The final state's stretch annihilation operator is taken as b_θ = b cos θ + c sin θ − r(1 − cos θ)/(√2·ell), where b = ((X − r)/ell + i·ell·p_X/ħ)/√2 and c = (Y/ell + i·ell·p_Y/ħ)/√2. The real numbers b0 and c0 stand in for b and c.

In the last theorem lengths are in units of ell, w = ω_b/ω, and psi0 is the unnormalised initial ground state at (X, Y). There √2·b_θ acts as (X cos θ + Y sin θ − r) + cos θ ∂/∂X + sin θ ∂/∂Y.
-/

open Real

namespace StretchLadderOperatorOfARotated

/-- At zero rotation angle, the expression for b_θ equals b0, which stands for the initial stretch annihilation operator. -/
theorem rotated_stretch_operator_at_zero_angle (r ell b0 c0 : ℝ) (hr : 0 < r) (hell : 0 < ell) :
    b0 * cos 0 + c0 * sin 0 - r * (1 - cos 0) / (√2 * ell) = b0 := by
  norm_num

/-- The derivative of the expression for b_θ with respect to the rotation angle, at zero angle, equals c0, which stands for the transverse operator c. -/
theorem rotated_stretch_operator_slope_at_zero_angle (r ell b0 c0 : ℝ) (hr : 0 < r) (hell : 0 < ell) :
    deriv (fun t ↦ b0 * cos t + c0 * sin t - r * (1 - cos t) / (√2 * ell)) 0 = c0 := by
  have hder : HasDerivAt (fun t ↦ b0 * cos t + c0 * sin t - r * (1 - cos t) / (√2 * ell)) _ 0 :=
    (((hasDerivAt_id' _).cos.const_mul b0).fun_add ((hasDerivAt_id' _).sin.const_mul c0)).fun_sub ((((hasDerivAt_id' _).cos.const_sub 1).const_mul r).div_const (√2 * ell))
  rw [hder.deriv]
  norm_num

/-- For positive X, r, w and th, applying √2·b_θ to the initial ground state psi0 = exp(−(X − r)²/2 − wY²/2) and dividing by psi0 gives the constant displacement −r(1 − cos th) plus the term (1 − w)·Y·sin th, linear in the transverse coordinate. -/
theorem rotated_stretch_operator_on_initial_ground_state (X r w Y th psi0 : ℝ) (hX : 0 < X) (hr : 0 < r) (hw : 0 < w) (hth : 0 < th)
    (epsi0 : psi0 = exp ((-(X - r) ^ 2) / 2 - w * Y ^ 2 / 2)) :
    ((X * cos th + Y * sin th - r) * psi0 + cos th * deriv (fun X ↦ exp ((-(X - r) ^ 2) / 2 - w * Y ^ 2 / 2)) X + sin th * deriv (fun Y ↦ exp ((-(X - r) ^ 2) / 2 - w * Y ^ 2 / 2)) Y) / psi0 = (-r) * (1 - cos th) + (1 - w) * Y * sin th := by
  subst epsi0
  have hder1 : HasDerivAt (fun X ↦ exp ((-(X - r) ^ 2) / 2 - w * Y ^ 2 / 2)) _ X :=
    (((((hasDerivAt_id' _).sub_const r).fun_pow 2).fun_neg.div_const 2).sub_const (w * Y ^ 2 / 2)).exp
  have hder2 : HasDerivAt (fun Y ↦ exp ((-(X - r) ^ 2) / 2 - w * Y ^ 2 / 2)) _ Y :=
    (((((hasDerivAt_id' _).fun_pow 2).const_mul w).div_const 2).const_sub ((-(X - r) ^ 2) / 2)).exp
  rw [hder1.deriv, hder2.deriv]
  field_simp
  ring

end StretchLadderOperatorOfARotated
